import Mathlib

/-!
# Photon loss from cat states and photon-subtracted squeezed light

A bosonic mode loses photons to a Markovian vacuum reservoir at energy decay rate k. After time t the surviving energy fraction is et = exp(−k·t). Loss multiplies |μ⟩⟨ν|, for coherent states with real amplitudes μ and ν, by exp(−(1 − et)(μ − ν)²/2) and scales both amplitudes by √et. A cat state superposes coherent states of amplitudes ±al. Its coherence, the relative weight of its cross terms, is Coh = exp(−2·al²·(1 − et)), written Ct as a function of t.

For a squeezed vacuum with squeezing parameter rr and one photon subtracted, the photon-number generating function is G₀(z) = z·[(1 − ξ²)/(1 − ξ²z²)]^(3/2), with ξ = tanh rr. Loss replaces z by 1 − et + et·z. The Wigner function at the origin, Wsub, is 2/π times the resulting function at z = −1. These formulas are taken as given.
-/

open Real

namespace PhotonLossFromCatStatesAnd

/-- For the opposite amplitudes μ = al and ν = −al, the loss factor exp(−(1 − et)(μ − ν)²/2) equals the coherence exp(−2·al²·(1 − et)). -/
theorem cross_term_loss_factor_eq_coherence (al et Coh : ℝ) (hal : 0 < al) (het : 0 < et)
    (eCoh : Coh = exp ((-2) * al ^ 2 * (1 - et))) :
    exp ((-(al - (-al)) ^ 2) * (1 - et) / 2) = Coh := by
  subst eCoh
  ring

/-- At time t > 0, the logarithmic decay rate of the coherence, −(dCt/dt)/Ct, equals 2·k·al²·exp(−k·t). -/
theorem coherence_logarithmic_decay_rate (al k t Ct : ℝ) (hal : 0 < al) (hk : 0 < k) (ht : 0 < t)
    (eCt : Ct = exp ((-2) * al ^ 2 * (1 - exp ((-k) * t)))) :
    (-deriv (fun t ↦ exp ((-2) * al ^ 2 * (1 - exp ((-k) * t)))) t) / Ct = 2 * k * al ^ 2 * exp ((-k) * t) := by
  subst eCt
  have hder : HasDerivAt (fun t ↦ exp ((-2) * al ^ 2 * (1 - exp ((-k) * t)))) _ t :=
    ((((hasDerivAt_id' _).const_mul (-k)).exp.const_sub 1).const_mul ((-2) * al ^ 2)).exp
  rw [hder.deriv]
  field_simp

/-- At t = 0, minus the time derivative of the coherence equals 2·k·al², that is, 2·al² times the energy decay rate. -/
theorem coherence_initial_decay_rate (al k : ℝ) (hal : 0 < al) (hk : 0 < k) :
    -deriv (fun t ↦ exp ((-2) * al ^ 2 * (1 - exp ((-k) * t)))) 0 = 2 * k * al ^ 2 := by
  have hder : HasDerivAt (fun t ↦ exp ((-2) * al ^ 2 * (1 - exp ((-k) * t)))) _ 0 :=
    ((((hasDerivAt_id' _).const_mul (-k)).exp.const_sub 1).const_mul ((-2) * al ^ 2)).exp
  rw [hder.deriv]
  simp
  ring

/-- For the photon-subtracted squeezed vacuum, (2/π)·G₀(1 − et + et·z) at z = −1 equals Wsub = −(2/π)(2·et − 1)·[(1 − ξ²)/(1 − ξ²(2·et − 1)²)]^(3/2), where ξ = tanh rr and the denominator is assumed nonzero. -/
theorem photon_subtracted_wigner_at_origin_from_generating_function (rr et Wsub : ℝ) (hrr : 0 < rr) (het : 0 < et)
    (hne : 1 - (tanh rr) ^ 2 * (2 * et - 1) ^ 2 ≠ 0)
    (hne1 : 1 - (tanh rr) ^ 2 * (1 - et + et * (-1)) ^ 2 ≠ 0)
    (eWsub : Wsub = (-2) / π * (2 * et - 1) * (√((1 - (tanh rr) ^ 2) / (1 - (tanh rr) ^ 2 * (2 * et - 1) ^ 2))) ^ 3) :
    2 / π * ((1 - et + et * (-1)) * (√((1 - (tanh rr) ^ 2) / (1 - (tanh rr) ^ 2 * (1 - et + et * (-1)) ^ 2))) ^ 3) = Wsub := by
  subst eWsub
  ring

end PhotonLossFromCatStatesAnd
